import Mathlib

/-!
# Load power of a thermoelectric generator behind heat exchangers

A thermoelectric generator is in series with heat exchangers of total conductance Kₓ. A small temperature difference ΔT spans the chain. Leg properties are constant, and heat flow and power are taken to leading order in ΔT.

The generator has Seebeck coefficient a1, internal resistance Ru, open-circuit thermal conductance Ku and figure of merit Z1 = a1²/(Ku·Ru). It works near the absolute temperature T1, with temperature difference t1 across its legs, heat flow Q1 through them and electric current Iu. Of this heat flow, the current carries the share u = a1·T1·Iu/Q1, and conduction carries the share w = 1 − u.

The dimensionless figure of merit is z = Z1·T1, and k = Kₓ/Ku is the ratio of exchanger to generator conductance.
-/

open Real

namespace LoadPowerOfAThermoelectricGenerator

/-- When the ratio of load resistance to internal resistance is 1 + z/(1 + k), the load power in units of Z1·Kₓ·ΔT² equals k/[4(1 + k)(1 + k + z)]. -/
theorem load_power_at_matched_load (k z : ℝ) (hk : 0 < k) (hz : 0 < z) :
    k * (1 + z / (1 + k)) / ((1 + (1 + z / (1 + k))) * (1 + k) + z) ^ 2 = k / (4 * (1 + k) * (1 + k + z)) := by
  field_simp
  ring

/-- The factor k/[(1 + k)(1 + k + z)] of the matched-load power has the logarithmic derivative (1 + z − k²)/[k(1 + k)(1 + k + z)] with respect to k. -/
theorem log_deriv_matched_power_factor (k z : ℝ) (hk : 0 < k) (hz : 0 < z) :
    deriv (fun k ↦ log (k / ((1 + k) * (1 + k + z)))) k = (1 + z - k ^ 2) / (k * (1 + k) * (1 + k + z)) := by
  have hder : HasDerivAt (fun k ↦ log (k / ((1 + k) * (1 + k + z)))) _ k :=
    ((hasDerivAt_id' _).fun_div (((hasDerivAt_id' _).const_add 1).fun_mul (((hasDerivAt_id' _).const_add 1).add_const z)) (by positivity)).log (by positivity)
  rw [hder.deriv]
  field_simp
  ring

/-- The thermoelectric power a1·t1·Iu minus the Joule heat Iu²·Ru equals the leading-order reversible power Q1·t1/T1 times the factor u − u²/[Z1·T1·(1 − u)]. -/
theorem power_eq_reversible_power_mul_leg_factor (a1 T1 Q1 t1 Z1 u Iu Ku Ru : ℝ) (ha1 : 0 < a1) (hT1 : 0 < T1) (hQ1 : 0 < Q1)
    (ht1 : 0 < t1) (hZ1 : 0 < Z1) (hu : 0 < u) (hne : Z1 * Ku ≠ 0)
    (hne1 : Z1 * T1 * (1 - u) ≠ 0) (eIu : Iu = u * Q1 / (a1 * T1))
    (eKu : Ku = (1 - u) * Q1 / t1) (eRu : Ru = a1 ^ 2 / (Z1 * Ku)) :
    a1 * t1 * Iu - Iu ^ 2 * Ru = Q1 * t1 / T1 * (u - u ^ 2 / (Z1 * T1 * (1 - u))) := by
  subst eRu eKu eIu
  field_simp

/-- Written with the conducted share w, the fraction of the reversible power that the legs deliver equals 1 + 2/z − [(1 + z)w + 1/w]/z. -/
theorem leg_factor_in_terms_of_conducted_share (z w : ℝ) (hz : 0 < z) (hw : 0 < w) :
    1 - w - (1 - w) ^ 2 / (z * w) = 1 + 2 / z - ((1 + z) * w + 1 / w) / z := by
  field_simp
  ring

end LoadPowerOfAThermoelectricGenerator
